import Mathlib

/-!
# Critical thickness and hole sheet density of a partly relaxed InGaN cap on p-GaN

A metal contacts an InGaN cap (thickness tt, permittivity ee) on Ga-polar p-GaN; ph is the hole barrier in volts, qq the elementary charge. The free alloy and GaN have lattice constants aF and aG; rr is the relaxed fraction of the misfit strain. dP is the cap's spontaneous polarisation minus GaN's, and Pz its piezoelectric polarisation when fully strained. The negative interface charge has magnitude sg = dP + (1 − rr)·Pz; ignoring relaxation gives dP + Pz.

The model assumes zero bias and temperature, linear piezoelectricity, uniform strain, no dopant or defect charge in the cap and no GaN space charge. Holes form a thin interface sheet that pins the valence edge at the Fermi level. Gauss's law then gives the critical thickness ee·ph/sg and, above it, the hole sheet density (sg − ee·ph/tt)/qq. The theorems check algebraic steps.
-/

open Real

namespace CriticalThicknessAndHoleSheetDensity

/-- A cap with in-plane lattice constant aG + rr·(aF − aG) has a strain, relative to the free alloy, of (1 − rr) times the full misfit strain (aG − aF)/aF. -/
theorem relaxed_strain_eq_unrelaxed_fraction_mul_misfit (aG aF rr : ℝ) (haG : 0 < aG) (haF : 0 < aF) (hrr : 0 < rr) :
    (aG + rr * (aF - aG) - aF) / aF = (1 - rr) * (aG - aF) / aF := by
  ring

/-- The expression (sg − ee·ph/tt)/qq for the hole sheet density equals (sg/qq)·(1 − t_c/tt), where t_c = ee·ph/sg is the critical thickness. -/
theorem hole_density_in_terms_of_critical_thickness (ee ph tt sg qq : ℝ) (hee : 0 < ee) (hph : 0 < ph) (htt : 0 < tt) (hsg : 0 < sg)
    (hqq : 0 < qq) :
    (sg - ee * ph / tt) / qq = sg / qq * (1 - ee * ph / sg / tt) := by
  field_simp

/-- The critical thickness computed with the fully strained charge dP + Pz has a relative error of −rr·Pz/(dP + Pz) with respect to the one computed with the partly relaxed charge dP + (1 − rr)·Pz, taken to be nonzero. -/
theorem critical_thickness_relative_error_from_ignoring_relaxation (dP Pz ee ph rr : ℝ) (hdP : 0 < dP) (hPz : 0 < Pz) (hee : 0 < ee) (hph : 0 < ph)
    (hrr : 0 < rr) (hne : ee * ph / (dP + (1 - rr) * Pz) ≠ 0) (hne1 : dP + (1 - rr) * Pz ≠ 0) :
    (ee * ph / (dP + Pz) - ee * ph / (dP + (1 - rr) * Pz)) / (ee * ph / (dP + (1 - rr) * Pz)) = (-rr) * Pz / (dP + Pz) := by
  grind

/-- The above-threshold expression for the hole sheet density with the fully strained charge exceeds the one with the partly relaxed charge by rr·Pz/qq, independently of the cap thickness. -/
theorem hole_density_excess_from_ignoring_relaxation (dP Pz ee ph tt qq rr : ℝ) (hdP : 0 < dP) (hPz : 0 < Pz) (hee : 0 < ee) (hph : 0 < ph)
    (htt : 0 < tt) (hqq : 0 < qq) (hrr : 0 < rr) :
    (dP + Pz - ee * ph / tt) / qq - (dP + (1 - rr) * Pz - ee * ph / tt) / qq = rr * Pz / qq := by
  ring

end CriticalThicknessAndHoleSheetDensity
